import Mathlib

/-!
# Langevin alignment and longitudinal response of a dipolar fluid

A fluid of rigid point dipoles p has number density ρ and temperature T. At fixed polarization, the ideal free energy is minimal for orientations n distributed as exp(λ·n). Here x = |λ|, and Lx is the Langevin function L(x) = coth x − 1/x, which equals the degree of alignment Ω. The orientational free energy per molecule, in units of k_BT, is s = Ωx + ln(x/sinh x).

Dipoles interact in mean field, with the dipolar kernel set to zero below the core diameter d. At wavenumber k, with u = kd, the kernel is proportional to hs = h(u) = 3j₁(u)/u, and jtwo is j₂(u); j₁ and j₂ are spherical Bessel functions. With coupling strength yy = ρp²/(9ε₀k_BT) and longitudinal dielectric function ε_L, the weak-field response is χ = 1 − 1/ε_L = 3yy/(1 + 2yy·hs).
-/

open Real

namespace LangevinAlignmentAndLongitudinalResponseOf

/-- For u > 0, minus the derivative of h(u)/3 = (sin u − u cos u)/u³ with respect to u equals j₂(u)/u, with j₂ given by its explicit trigonometric form. -/
theorem neg_deriv_kernel_factor_div_three_eq_j2_div (u jtwo : ℝ) (hu : 0 < u)
    (ejtwo : jtwo = (3 / u ^ 2 - 1) * sin u / u - 3 * cos u / u ^ 2) :
    -deriv (fun u ↦ 3 * (sin u - u * cos u) / u ^ 3 / 3) u = jtwo / u := by
  subst ejtwo
  have hder : HasDerivAt (fun u ↦ 3 * (sin u - u * cos u) / u ^ 3 / 3) _ u :=
    ((((hasDerivAt_id' _).sin.fun_sub ((hasDerivAt_id' _).fun_mul (hasDerivAt_id' _).cos)).const_mul 3).fun_div ((hasDerivAt_id' _).fun_pow 3) (by positivity)).div_const 3
  rw [hder.deriv]
  field_simp
  ring

/-- For x > 0, the derivative of ln(sinh x/x), the logarithm of the normalization integral of the orientational distribution, is the Langevin function L(x). -/
theorem deriv_log_sinh_div_eq_langevin (x Lx : ℝ) (hx : 0 < x) (eLx : Lx = cosh x / sinh x - 1 / x) :
    deriv (fun x ↦ log (sinh x / x)) x = Lx := by
  subst eLx
  have hder : HasDerivAt (fun x ↦ log (sinh x / x)) _ x :=
    ((hasDerivAt_id' _).sinh.fun_div (hasDerivAt_id' _) (by positivity)).log (by positivity)
  rw [hder.deriv]
  field_simp

/-- For x > 0, the orientational free energy per molecule written as a function of x, L(x)·x + ln(x/sinh x), has the derivative x·L′(x) with respect to x. -/
theorem deriv_orientational_free_energy_eq_mul_deriv_langevin (x : ℝ) (hx : 0 < x) :
    deriv (fun x ↦ (cosh x / sinh x - 1 / x) * x + log (x / sinh x)) x = x * deriv (fun x ↦ cosh x / sinh x - 1 / x) x := by
  have hder1 : HasDerivAt (fun x ↦ (cosh x / sinh x - 1 / x) * x + log (x / sinh x)) _ x :=
    ((((hasDerivAt_id' _).cosh.fun_div (hasDerivAt_id' _).sinh (by positivity)).fun_sub ((hasDerivAt_const _ 1).fun_div (hasDerivAt_id' _) (by positivity))).fun_mul (hasDerivAt_id' _)).fun_add (((hasDerivAt_id' _).fun_div (hasDerivAt_id' _).sinh (by positivity)).log (by positivity))
  have hder2 : HasDerivAt (fun x ↦ cosh x / sinh x - 1 / x) _ x :=
    ((hasDerivAt_id' _).cosh.fun_div (hasDerivAt_id' _).sinh (by positivity)).fun_sub ((hasDerivAt_const _ 1).fun_div (hasDerivAt_id' _) (by positivity))
  rw [hder1.deriv, hder2.deriv]
  field_simp
  ring

/-- For positive coupling strength yy and positive kernel factor hs, the longitudinal response 3yy/(1 + 2yy·hs) equals 3yy − 6yy²·hs plus the remainder 12yy³·hs²/(1 + 2yy·hs). -/
theorem longitudinal_response_eq_two_terms_add_remainder (yy hs : ℝ) (hyy : 0 < yy) (hhs : 0 < hs) :
    3 * yy - 6 * yy ^ 2 * hs + 12 * yy ^ 3 * hs ^ 2 / (1 + 2 * yy * hs) = 3 * yy / (1 + 2 * yy * hs) := by
  field_simp
  ring

end LangevinAlignmentAndLongitudinalResponseOf
